import Mathlib

/-!
# Sulfur uptake from an H₂S/H₂ gas

A solid at fixed temperature T and pressure takes up sulfur from an H₂S/H₂ gas that sets the sulfur potential μ. Two states of the solid have Gibbs energies G1, G2 and sulfur contents b1, b2; p1 and p2 are two values of μ.

A model grain of m Mo atoms is entirely Mo, Mo₂S₃ or MoS₂. Here u = ln(p(H₂S)/p(H₂)), taken positive, and f1, f2 are −ΔG°/(RT) per mole of Mo for forming Mo₂S₃ and MoS₂ from Mo and H₂S, with release of H₂. The sulfides have statistical weights e1, e2 relative to Mo; Z is the sum of the three weights and B the grain's mean number of S atoms.

For a grain limited to Mo and Mo₂S₃, z is μ minus its value at equal weights, divided by k_BT. For independent sulfur sites, w = (μ − ε)/(k_BT), with ε the Gibbs energy per filled site.
-/

open Real

namespace SulfurUptakeFromAnHS

/-- The change of G − μb from state 1 to state 2 at potential p1, plus its change from state 2 to state 1 at p2, equals (p2 − p1)(b2 − b1). -/
theorem sum_of_exchange_differences_eq_potential_step_mul_content_step (G1 G2 b1 b2 p1 p2 : ℝ) :
    G2 - p1 * b2 - (G1 - p1 * b1) + (G1 - p2 * b1 - (G2 - p2 * b2)) = (p2 - p1) * (b2 - b1) := by
  ring

/-- For the grain with three possible phases, the derivative of ln Z with respect to u is the mean number of sulfur atoms B. -/
theorem deriv_log_weight_sum_eq_mean_sulfur_content (m f1 f2 u e1 e2 Z B : ℝ) (hm : 0 < m) (hf1 : 0 < f1) (hf2 : 0 < f2) (hu : 0 < u)
    (ee1 : e1 = exp (m * (f1 + 3 * u / 2))) (ee2 : e2 = exp (m * (f2 + 2 * u)))
    (eZ : Z = 1 + e1 + e2) (eB : B = m * (3 * e1 / 2 + 2 * e2) / Z) :
    deriv (fun u ↦ log (1 + exp (m * (f1 + 3 * u / 2)) + exp (m * (f2 + 2 * u)))) u = B := by
  subst eB eZ ee2 ee1
  have hder : HasDerivAt (fun u ↦ log (1 + exp (m * (f1 + 3 * u / 2)) + exp (m * (f2 + 2 * u)))) _ u :=
    (((((((hasDerivAt_id' _).const_mul 3).div_const 2).const_add f1).const_mul m).exp.const_add 1).fun_add ((((hasDerivAt_id' _).const_mul 2).const_add f2).const_mul m).exp).log (by positivity)
  rw [hder.deriv]
  ring

/-- For the same grain, the derivative of the mean number of sulfur atoms with respect to u is the mean square of that number minus the square of its mean. -/
theorem deriv_mean_sulfur_content_eq_variance (m f1 f2 u e1 e2 Z B : ℝ) (hm : 0 < m) (hf1 : 0 < f1) (hf2 : 0 < f2) (hu : 0 < u)
    (ee1 : e1 = exp (m * (f1 + 3 * u / 2))) (ee2 : e2 = exp (m * (f2 + 2 * u)))
    (eZ : Z = 1 + e1 + e2) (eB : B = m * (3 * e1 / 2 + 2 * e2) / Z) :
    deriv (fun u ↦ m * (3 * exp (m * (f1 + 3 * u / 2)) / 2 + 2 * exp (m * (f2 + 2 * u))) / (1 + exp (m * (f1 + 3 * u / 2)) + exp (m * (f2 + 2 * u)))) u = m ^ 2 * (9 * e1 / 4 + 4 * e2) / Z - B ^ 2 := by
  subst eB eZ ee2 ee1
  have hder : HasDerivAt (fun u ↦ m * (3 * exp (m * (f1 + 3 * u / 2)) / 2 + 2 * exp (m * (f2 + 2 * u))) / (1 + exp (m * (f1 + 3 * u / 2)) + exp (m * (f2 + 2 * u)))) _ u :=
    (((((((((hasDerivAt_id' _).const_mul 3).div_const 2).const_add f1).const_mul m).exp.const_mul 3).div_const 2).fun_add (((((hasDerivAt_id' _).const_mul 2).const_add f2).const_mul m).exp.const_mul 2)).const_mul m).fun_div (((((((hasDerivAt_id' _).const_mul 3).div_const 2).const_add f1).const_mul m).exp.const_add 1).fun_add ((((hasDerivAt_id' _).const_mul 2).const_add f2).const_mul m).exp) (by positivity)
  rw [hder.deriv]
  field_simp
  ring

/-- The derivative of the filled fraction 1/(1 + exp(−w)) of the sulfur sites with respect to w is the filled fraction times the empty fraction. -/
theorem deriv_filled_site_fraction_eq_filled_mul_empty (w : ℝ) :
    deriv (fun w ↦ 1 / (1 + exp (-w))) w = 1 / (1 + exp (-w)) * (1 - 1 / (1 + exp (-w))) := by
  have hder : HasDerivAt (fun w ↦ 1 / (1 + exp (-w))) _ w :=
    (hasDerivAt_const _ 1).fun_div ((hasDerivAt_id' _).fun_neg.exp.const_add 1) (by positivity)
  rw [hder.deriv]
  field_simp
  ring

end SulfurUptakeFromAnHS
